import Mathlib

/-!
# Apparent activation energy of three parallel first-order reactions

A compound decomposes through three parallel, irreversible first-order channels at the absolute temperature T. Each channel has an Arrhenius rate constant, and the rate constants add. The prefactors a1, a2, a3 and the activation energies b1, b2, b3 (molar, all positive) do not depend on temperature, and Rg is the molar gas constant. At the temperature T, s1, s2, s3 are the rate constants of the channels, sᵢ = aᵢ exp(−bᵢ/(Rg T)), and ks = s1 + s2 + s3 is the total rate constant. Es = (s1 b1 + s2 b2 + s3 b3)/ks is the mean of the activation energies, weighted by the channels' shares sᵢ/ks of the decomposition. The apparent activation energy is Rg T² times the derivative of the logarithm of the total rate constant with respect to T.
-/

open Real

namespace ApparentActivationEnergyOfThreeParallel

/-- The apparent activation energy of the total rate constant equals the mean of the three activation energies, weighted by the channels' shares of the decomposition. -/
theorem apparent_activation_energy_eq_weighted_mean (T a1 a2 a3 b1 b2 b3 Rg s1 s2 s3 ks Es : ℝ) (hT : 0 < T) (ha1 : 0 < a1) (ha2 : 0 < a2)
    (ha3 : 0 < a3) (hb1 : 0 < b1) (hb2 : 0 < b2) (hb3 : 0 < b3) (hRg : 0 < Rg)
    (es1 : s1 = a1 * exp ((-b1) / (Rg * T))) (es2 : s2 = a2 * exp ((-b2) / (Rg * T)))
    (es3 : s3 = a3 * exp ((-b3) / (Rg * T))) (eks : ks = s1 + s2 + s3)
    (eEs : Es = (s1 * b1 + s2 * b2 + s3 * b3) / ks) :
    Rg * T ^ 2 * deriv (fun T ↦ log (a1 * exp ((-b1) / (Rg * T)) + a2 * exp ((-b2) / (Rg * T)) + a3 * exp ((-b3) / (Rg * T)))) T = Es := by
  subst eEs eks es3 es2 es1
  have hder : HasDerivAt (fun T ↦ log (a1 * exp ((-b1) / (Rg * T)) + a2 * exp ((-b2) / (Rg * T)) + a3 * exp ((-b3) / (Rg * T)))) _ T :=
    (((((hasDerivAt_const _ (-b1)).fun_div ((hasDerivAt_id' _).const_mul Rg) (by positivity)).exp.const_mul a1).fun_add (((hasDerivAt_const _ (-b2)).fun_div ((hasDerivAt_id' _).const_mul Rg) (by positivity)).exp.const_mul a2)).fun_add (((hasDerivAt_const _ (-b3)).fun_div ((hasDerivAt_id' _).const_mul Rg) (by positivity)).exp.const_mul a3)).log (by positivity)
  rw [hder.deriv]
  field_simp
  ring

/-- For the share of channel 2 in the decomposition, Rg T² times the temperature derivative of its logarithm equals the activation energy of that channel minus the weighted mean Es. -/
theorem share_log_slope_eq_energy_sub_mean (T a1 a2 a3 b1 b2 b3 Rg s1 s2 s3 ks Es : ℝ) (hT : 0 < T) (ha1 : 0 < a1) (ha2 : 0 < a2)
    (ha3 : 0 < a3) (hb1 : 0 < b1) (hb2 : 0 < b2) (hb3 : 0 < b3) (hRg : 0 < Rg)
    (es1 : s1 = a1 * exp ((-b1) / (Rg * T))) (es2 : s2 = a2 * exp ((-b2) / (Rg * T)))
    (es3 : s3 = a3 * exp ((-b3) / (Rg * T))) (eks : ks = s1 + s2 + s3)
    (eEs : Es = (s1 * b1 + s2 * b2 + s3 * b3) / ks) :
    Rg * T ^ 2 * deriv (fun T ↦ log (a2 * exp ((-b2) / (Rg * T)) / (a1 * exp ((-b1) / (Rg * T)) + a2 * exp ((-b2) / (Rg * T)) + a3 * exp ((-b3) / (Rg * T))))) T = b2 - Es := by
  subst eEs eks es3 es2 es1
  have hder : HasDerivAt (fun T ↦ log (a2 * exp ((-b2) / (Rg * T)) / (a1 * exp ((-b1) / (Rg * T)) + a2 * exp ((-b2) / (Rg * T)) + a3 * exp ((-b3) / (Rg * T))))) _ T :=
    ((((hasDerivAt_const _ (-b2)).fun_div ((hasDerivAt_id' _).const_mul Rg) (by positivity)).exp.const_mul a2).fun_div (((((hasDerivAt_const _ (-b1)).fun_div ((hasDerivAt_id' _).const_mul Rg) (by positivity)).exp.const_mul a1).fun_add (((hasDerivAt_const _ (-b2)).fun_div ((hasDerivAt_id' _).const_mul Rg) (by positivity)).exp.const_mul a2)).fun_add (((hasDerivAt_const _ (-b3)).fun_div ((hasDerivAt_id' _).const_mul Rg) (by positivity)).exp.const_mul a3)) (by positivity)).log (by positivity)
  rw [hder.deriv]
  field_simp
  ring

end ApparentActivationEnergyOfThreeParallel
